import Mathlib

/-!
# Nucleation barrier for a cylindrical void through a thin oxide on silicon

A cylindrical void of radius r opens through a uniform oxide film of thickness d on silicon by the reaction SiO₂ + Si → 2 SiO(gas), at fixed temperature and SiO pressure. The free energies per area are g (oxide surface, top and side wall alike), gi (oxide/silicon interface) and gs (bare silicon); f is the free energy released per volume of oxide decomposed. The void floor stays flat; edge and elastic energies are neglected. Opening the void changes the free energy by ΔF(r) = 2πgdr − πWr², where W = g + gi − gs + df is assumed positive. The nucleation barrier is the maximum of ΔF over r. In the thickness derivative, s = g + gi − gs; in the theorem at thickness 2s/f, that sum is negative and s is its magnitude. Metal contamination raises gi by dl.
-/

open Real

namespace NucleationBarrierForACylindricalVoid

/-- The contributions of the new side wall, the lost top face, the lost interface, the exposed silicon and the decomposed oxide add up to 2πgdr − π(g + gi − gs + df)r². -/
theorem void_free_energy_terms_sum (r g d f gi gs : ℝ) (hr : 0 < r) (hg : 0 < g) (hd : 0 < d) (hf : 0 < f) (hgi : 0 < gi)
    (hgs : 0 < gs) :
    2 * π * r * d * g - π * r ^ 2 * g - π * r ^ 2 * gi + π * r ^ 2 * gs - π * r ^ 2 * d * f = 2 * π * g * d * r - π * (g + gi - gs + d * f) * r ^ 2 := by
  ring

/-- The derivative of the void's free energy with respect to its radius r is 2π(gd − Wr). -/
theorem void_free_energy_deriv_radius (r g d W : ℝ) (hr : 0 < r) (hg : 0 < g) (hd : 0 < d) (hW : 0 < W) :
    deriv (fun r ↦ 2 * π * g * d * r - π * W * r ^ 2) r = 2 * π * (g * d - W * r) := by
  have hder : HasDerivAt (fun r ↦ 2 * π * g * d * r - π * W * r ^ 2) _ r :=
    ((hasDerivAt_id' _).const_mul (2 * π * g * d)).fun_sub (((hasDerivAt_id' _).fun_pow 2).const_mul (π * W))
  rw [hder.deriv]
  ring

/-- At the critical radius r = gd/W, the void's free energy equals πg²d²/W. -/
theorem void_free_energy_at_critical_radius (g d W : ℝ) (hg : 0 < g) (hd : 0 < d) (hW : 0 < W) :
    2 * π * g * d * (g * d / W) - π * W * (g * d / W) ^ 2 = π * g ^ 2 * d ^ 2 / W := by
  field_simp
  ring

/-- The void's free energy at radius r equals the barrier πg²d²/W minus πW(r − gd/W)². -/
theorem void_free_energy_completed_square (r g d W : ℝ) (hr : 0 < r) (hg : 0 < g) (hd : 0 < d) (hW : 0 < W) :
    2 * π * g * d * r - π * W * r ^ 2 = π * g ^ 2 * d ^ 2 / W - π * W * (r - g * d / W) ^ 2 := by
  field_simp
  ring

/-- For s = g + gi − gs > 0 and f > 0, the derivative of the barrier πg²d²/(s + df) with respect to the thickness d, at fixed g, s and f, is πg²d(2s + df)/(s + df)². -/
theorem barrier_deriv_thickness (g d s f : ℝ) (hg : 0 < g) (hd : 0 < d) (hs : 0 < s) (hf : 0 < f) :
    deriv (fun d ↦ π * g ^ 2 * d ^ 2 / (s + d * f)) d = π * g ^ 2 * d * (2 * s + d * f) / (s + d * f) ^ 2 := by
  have hder : HasDerivAt (fun d ↦ π * g ^ 2 * d ^ 2 / (s + d * f)) _ d :=
    (((hasDerivAt_id' _).fun_pow 2).const_mul (π * g ^ 2)).fun_div (((hasDerivAt_id' _).mul_const f).const_add s) (by positivity)
  rw [hder.deriv]
  ring

/-- When g + gi − gs = −s is negative, so that W = df − s, the barrier πg²d²/W at thickness d = 2s/f equals 4πg²s/f². -/
theorem barrier_at_thickness_two_s_div_f (g s f : ℝ) (hg : 0 < g) (hs : 0 < s) (hf : 0 < f) (hne : 2 * s / f * f - s ≠ 0) :
    π * g ^ 2 * (2 * s / f) ^ 2 / (2 * s / f * f - s) = 4 * π * g ^ 2 * s / f ^ 2 := by
  field_simp
  ring

/-- The barrier for a clean interface exceeds that for an interface with energy uniformly raised by dl by π·dl times the product of the two critical radii, gd/W and gd/(W + dl). -/
theorem barrier_drop_from_raised_interface_energy (g d W dl : ℝ) (hg : 0 < g) (hd : 0 < d) (hW : 0 < W) (hdl : 0 < dl) :
    π * g ^ 2 * d ^ 2 / W - π * g ^ 2 * d ^ 2 / (W + dl) = π * dl * (g * d / W) * (g * d / (W + dl)) := by
  field_simp
  ring

end NucleationBarrierForACylindricalVoid
